import Mathlib

/-!
# Layer thickness versus exposure in thermal atomic layer etching by conversion

In thermal atomic layer etching, a gas converts an initially bare solid surface into a planar layer. The reactant dissolves by Henry's law, diffuses quasi-steadily through the layer and reacts irreversibly, to first order, at the interface. D is its diffusivity, Hs its solubility (molecules per volume and pressure), k the interfacial rate constant and N the reactant molecules consumed per layer volume, all constant. The exposure Ex is the time integral of partial pressure. The layer thickness xq obeys xq² + As·xq = bs·Ex, taken as given, with the length As = 2D/k and bs = 2D·Hs/N. E0s = 2D·N/(k²·Hs) is the crossover exposure between linear and square-root growth. The reduced thickness is uu = xq/As, the reduced exposure is sg = Ex/E0s, and lam is a positive scale factor. The growth exponent is (sg/uu)·d(uu)/d(sg) = d(ln xq)/d(ln Ex).
-/

open Real

namespace LayerThicknessVersusExposureInThermal

/-- The ratio As²/bs of the growth-law coefficients equals the crossover exposure E0s = 2D·N/(k²·Hs). -/
theorem crossover_exposure_from_growth_law_coefficients (D k N Hs As E0s bs : ℝ) (hD : 0 < D) (hk : 0 < k) (hN : 0 < N) (hHs : 0 < Hs)
    (eAs : As = 2 * D / k) (eE0s : E0s = 2 * D * N / (k ^ 2 * Hs))
    (ebs : bs = 2 * D * Hs / N) :
    As ^ 2 / bs = E0s := by
  subst ebs eE0s eAs
  field_simp

/-- For positive reduced exposure sg, the reduced thickness uu = (√(1 + 4·sg) − 1)/2 satisfies uu² + uu = sg. -/
theorem reduced_thickness_solves_reduced_growth_law (sg uu : ℝ) (hsg : 0 < sg) (euu : uu = (√(1 + 4 * sg) - 1) / 2) :
    uu ^ 2 + uu = sg := by
  subst euu
  grind

/-- For uu = (√(1 + 4·sg) − 1)/2 with sg > 0, the growth exponent (sg/uu)·d(uu)/d(sg), the derivative of the logarithm of thickness with respect to the logarithm of exposure, equals (uu + 1)/(2·uu + 1). -/
theorem growth_exponent_in_terms_of_reduced_thickness (sg uu : ℝ) (hsg : 0 < sg) (hne : uu ≠ 0) (hne1 : 2 * uu + 1 ≠ 0)
    (euu : uu = (√(1 + 4 * sg) - 1) / 2) :
    sg * deriv (fun sg ↦ (√(1 + 4 * sg) - 1) / 2) sg / uu = (uu + 1) / (2 * uu + 1) := by
  subst euu
  have hder : HasDerivAt (fun sg ↦ (√(1 + 4 * sg) - 1) / 2) _ sg :=
    (((((hasDerivAt_id' _).const_mul 4).const_add 1).sqrt (by positivity)).sub_const 1).div_const 2
  rw [hder.deriv]
  grind

/-- For uu = (√(1 + 4·sg) − 1)/2 with sg > 0, the growth exponent (sg/uu)·d(uu)/d(sg) equals (1 + 1/√(1 + 4·sg))/2. -/
theorem growth_exponent_in_terms_of_reduced_exposure (sg uu : ℝ) (hsg : 0 < sg) (hne : uu ≠ 0) (euu : uu = (√(1 + 4 * sg) - 1) / 2) :
    sg * deriv (fun sg ↦ (√(1 + 4 * sg) - 1) / 2) sg / uu = (1 + 1 / √(1 + 4 * sg)) / 2 := by
  subst euu
  have hder : HasDerivAt (fun sg ↦ (√(1 + 4 * sg) - 1) / 2) _ sg :=
    (((((hasDerivAt_id' _).const_mul 4).const_add 1).sqrt (by positivity)).sub_const 1).div_const 2
  rw [hder.deriv]
  grind

/-- The layer thickness xq = As·(√(1 + 4·Ex/E0s) − 1)/2 is unchanged when, in E0s, D and k are multiplied by lam and Hs is divided by lam, with As, N and Ex kept the same. -/
theorem thickness_invariant_under_joint_rescaling_of_constants (D k N Hs Ex lam As E0s xq : ℝ) (hD : 0 < D) (hk : 0 < k) (hN : 0 < N) (hHs : 0 < Hs)
    (hEx : 0 < Ex) (hlam : 0 < lam) (eAs : As = 2 * D / k)
    (eE0s : E0s = 2 * D * N / (k ^ 2 * Hs)) (exq : xq = As * (√(1 + 4 * Ex / E0s) - 1) / 2) :
    As * (√(1 + 4 * Ex * (lam * k) ^ 2 * (Hs / lam) / (2 * lam * D * N)) - 1) / 2 = xq := by
  subst exq eE0s eAs
  field_simp

end LayerThicknessVersusExposureInThermal
